import Mathlib

/-!
# Dark current beside a negatively biased gate: trap balance and asymmetry about the optimum bias

A gate held at a negative bias of magnitude V has dark current I(V) = Is·exp(−V/us) + It·exp(V/ut), a surface term plus a tunnelling term, with positive constant prefactors Is, It and voltage scales us, ut.

The surface term comes from interface traps at the intrinsic level, with equal capture coefficients c for electrons and holes; emitted electrons are not recaptured. Here ni is the intrinsic carrier density and ps the surface hole density. An empty trap fills by hole emission at rate c·ni. A filled trap empties by electron emission (rate c·ni) or hole capture (rate c·ps).

Let V* be the bias minimising I. There the surface and tunnelling terms carry the shares us/(us+ut) and ut/(us+ut), so I(V*+x)/I(V*) = us/(us+ut)·exp(−x/us) + ut/(us+ut)·exp(x/ut). This expression is taken as given, and x > 0 is the size of the bias error.
-/

open Real

namespace DarkCurrentBesideANegativelyBiased

/-- With the fraction f = ni/(ps + 2·ni) of traps holding an electron, filling by hole emission balances emptying by electron emission and hole capture: ni·(1 − f) = (ni + ps)·f, with the common factor c divided out. -/
theorem trap_occupancy_balances_filling_and_emptying (ni ps : ℝ) (hni : 0 < ni) (hps : 0 < ps) :
    ni * (1 - ni / (ps + 2 * ni)) = (ni + ps) * ni / (ps + 2 * ni) := by
  field_simp
  ring

/-- The dark current at bias V* + x minus that at V* − x, in units of the minimum current, equals 2x/(us + ut) times the difference sinh(x/ut)/(x/ut) − sinh(x/us)/(x/us). -/
theorem current_difference_for_opposite_bias_errors (x us ut : ℝ) (hx : 0 < x) (hus : 0 < us) (hut : 0 < ut) :
    us / (us + ut) * exp ((-x) / us) + ut / (us + ut) * exp (x / ut) - (us / (us + ut) * exp ((-(-x)) / us) + ut / (us + ut) * exp ((-x) / ut)) = 2 * x / (us + ut) * (sinh (x / ut) / (x / ut) - sinh (x / us) / (x / us)) := by
  simp only [Real.sinh_eq, Real.cosh_eq, Real.tanh_eq_sinh_div_cosh]
  field_simp
  ring

end DarkCurrentBesideANegativelyBiased
